import Mathlib

/-!
# Acceleration noise of a proof mass with viscous and constant-loss-angle damping

A proof mass ms on a linear suspension in thermal equilibrium is damped by a memoryless damper and by a suspension with constant loss angle ph, the lossy part of the stiffness divided by ms·w0². Here w0 is the angular resonance frequency, w the angular frequency of the noise, and kT the Boltzmann constant times the temperature. The quality factor Q at resonance includes both losses, so the damper has the coefficient ms·w0·(1/Q − ph). The suspension adds the resistance ms·w0²·ph/w. As a premise, the classical one-sided power density of the acceleration noise, per hertz, is 4·kT/ms² times the total resistance. Its white value, for memoryless damping alone at the same Q, is 4·kT·w0/(ms·Q). The share of the dissipation at resonance due to the suspension is Q·ph, also written sg.
-/

open Real

namespace AccelerationNoiseOfAProofMass

/-- The acceleration noise power density from the damper and the suspension together equals the white value times 1 + Q·ph·(w0/w − 1). -/
theorem noise_density_eq_white_value_mul_correction (w w0 ms Q ph kT : ℝ) (hw : 0 < w) (hw0 : 0 < w0) (hms : 0 < ms) (hQ : 0 < Q)
    (hph : 0 < ph) (hkT : 0 < kT) :
    4 * kT / ms ^ 2 * (ms * w0 * (1 / Q - ph) + ms * w0 ^ 2 * ph / w) = 4 * kT * w0 / (ms * Q) * (1 + Q * ph * (w0 / w - 1)) := by
  field_simp
  ring

/-- At the angular frequency w0·sg/(1 + sg), the correction factor 1 + sg·(w0/w − 1) of the noise power density equals 2. -/
theorem noise_correction_eq_two_at_doubling_frequency (w0 sg : ℝ) (hw0 : 0 < w0) (hsg : 0 < sg) :
    1 + sg * (w0 / (w0 * sg / (1 + sg)) - 1) = 2 := by
  field_simp
  ring

end AccelerationNoiseOfAProofMass
